import Mathlib

/-!
# Creeping flow in a stirred resist trench: wall value and width sensitivity

A shear flow of rate G drives electrolyte across the mouth of a long resist trench of width w. The flow is two-dimensional and incompressible, the trench is modelled without a floor, and inertia and unsteady terms are dropped, so the stream function obeys ∇⁴ψ = 0. With y the depth below the mouth and ξ the distance from the midplane divided by w, a decaying mode is ψ = f(ξ) exp(−sy/w), where f(ξ) = sin(s/2) cos(sξ) − 2ξ cos(s/2) sin(sξ). The walls lie at ξ = ±1/2. No slip requires a complex decay constant s = p + iq; the first theorem takes s real. Keeping only the slowest-decaying mode, the midplane velocity has the envelope E = |c| |G| w exp(−py/w), with c constant. In the second theorem, ws is the width w, ys the depth y, and ps the real part p.
-/

open Real

namespace CreepingFlowInAStirredResist

/-- For real s > 0, the profile f(ξ) = sin(s/2) cos(sξ) − 2ξ cos(s/2) sin(sξ) is zero at the wall ξ = 1/2. -/
theorem stream_function_profile_vanishes_at_wall (s : ℝ) (hs : 0 < s) :
    sin (s / 2) * cos (s * (1 / 2)) - 2 * (1 / 2) * cos (s / 2) * sin (s * (1 / 2)) = 0 := by
  ring

/-- For positive w, y and p, the width-dependent factor w exp(−py/w) of the velocity envelope satisfies w ∂/∂w ln[w exp(−py/w)] = 1 + py/w at fixed y and p. -/
theorem envelope_log_sensitivity_to_width (ys ws ps : ℝ) (hys : 0 < ys) (hws : 0 < ws) (hps : 0 < ps) :
    ws * deriv (fun ws ↦ log (ws * exp ((-ps) * ys / ws))) ws = 1 + ps * ys / ws := by
  have hder : HasDerivAt (fun ws ↦ log (ws * exp ((-ps) * ys / ws))) _ ws :=
    ((hasDerivAt_id' _).fun_mul ((hasDerivAt_const _ ((-ps) * ys)).fun_div (hasDerivAt_id' _) (by positivity)).exp).log (by positivity)
  rw [hder.deriv]
  field_simp
  ring

end CreepingFlowInAStirredResist
